import Mathlib

/-!
# DRAM retention under a duty-cycled passing wordline

A DRAM cell loses its stored charge only through the subthreshold current of its switched-off access transistor. A neighbouring passing wordline, while open, lowers the threshold voltage of this transistor and multiplies the leakage current by r, the same factor at every node voltage. The passing wordline is open for a fraction d of the time, so 1 − d + d·r is the mean leakage factor, relative to the closed state. Effective time counts closed time once and open time r times; the cell fails when it reaches the closed-state retention time. The symbol s is the threshold reduction divided by nkT/q, with slope factor n, Boltzmann constant k, temperature T and elementary charge q, so that r = exp s. The symbol a is the closed-state retention time divided by the required retention time.
-/

open Real

namespace DramRetentionUnderADutyCycled

/-- During the open part of a period, the effective time gains d(1 − d)(r − 1) on its average growth, in units of the period. -/
theorem effective_time_gain_in_open_interval (r d : ℝ) (hr : 0 < r) (hd : 0 < d) :
    d * (r - (1 - d + d * r)) = d * (1 - d) * (r - 1) := by
  ring

/-- During the closed part of a period, the effective time falls behind its average growth by d(1 − d)(r − 1), in units of the period. -/
theorem effective_time_loss_in_closed_interval (r d : ℝ) (hr : 0 < r) (hd : 0 < d) :
    (1 - d) * (1 - (1 - d + d * r)) = (-d) * (1 - d) * (r - 1) := by
  ring

/-- The logarithm of the retention time relative to its closed-state value, −log(1 − d + d·exp s), has the derivative −d·exp s/(1 − d + d·exp s) with respect to s. -/
theorem deriv_log_relative_retention_time (s d : ℝ) (hs : 0 < s) (hd : 0 < d) (hne : 1 - d + d * exp s ≠ 0) :
    deriv (fun s ↦ -log (1 - d + d * exp s)) s = (-d) * exp s / (1 - d + d * exp s) := by
  have hder : HasDerivAt (fun s ↦ -log (1 - d + d * exp s)) _ s :=
    ((((hasDerivAt_id' _).exp.const_mul d).const_add (1 - d)).log hne).fun_neg
  rw [hder.deriv]
  ring

/-- At the duty (a − 1)/(r − 1), the mean leakage factor equals a, the ratio of the closed-state retention time to the required one. -/
theorem mean_leakage_factor_at_duty_limit (a r : ℝ) (ha : 0 < a) (hr : 0 < r) (hne : r - 1 ≠ 0) :
    1 - (a - 1) / (r - 1) + (a - 1) / (r - 1) * r = a := by
  field_simp
  ring

end DramRetentionUnderADutyCycled
